# Direct RPA crosses the exact correlation energy of the half-filled Hubbard dimer at \(U = 3t\)

## A sign that weak coupling does not settle

Take two sites with hopping \(t>0\), on-site repulsion \(U>0\) and two electrons. A Taylor expansion of the closed forms below, done informally and not in Lean, gives about \(-U^2/(8t)\) for the direct random-phase approximation (dRPA) correlation energy at small \(U\), twice the exact \(-U^2/(16t)\). Extrapolating from there, one would conclude that dRPA always overcorrelates this model, which is false for \(U>3t\). A test at the single ratio \(U/t=3\) misleads in another way, since there the two energies coincide at \(-t/2\). For electronic-structure benchmarks on this two-site, two-electron model with a spin-restricted reference and a direct kernel that acts between equal as well as opposite spins, the sign of the dRPA error depends on \(U/t\) and changes exactly once.

## Hamiltonian and reference state

The sites are \(i=0,1\). The amplitude \(-t\) lets an electron tunnel between them, and \(U\) is the energy cost of two electrons on one site. With one up and one down electron, a state is an amplitude \(v_{ij}\), with the up electron on site \(i\) and the down electron on site \(j\). The Hamiltonian \(H\) acts as
\[
(Hv)_{00}=Uv_{00}-t(v_{01}+v_{10}),\qquad (Hv)_{11}=Uv_{11}-t(v_{01}+v_{10}),
\]
\[
(Hv)_{01}=(Hv)_{10}=-t(v_{00}+v_{11}).
\]
The bonding and antibonding orbitals are \(b=(1,1)/\sqrt2\) and \(a=(1,-1)/\sqrt2\). The reference state \(\Phi_{ij}=b_ib_j=\tfrac12\) is normalised, and
\[
\langle\Phi|H|\Phi\rangle=\tfrac12\left[2\left(\tfrac U2-t\right)+2(-t)\right]=\tfrac U2-2t .
\]
The exact correlation energy \(E_c\) is the lowest eigenvalue of \(H\) minus this number. Each electron sees \(U\) times the density \(b_i^2=\tfrac12\) of the opposite spin, so the Fock matrix has \(U/2\) on the diagonal and \(-t\) off it. Its eigenvectors are \(b\) and \(a\), with energies \(U/2-t\) and \(U/2+t\) and gap \(2t\).

## The crossing

For \(t>0\) and \(U>0\),
\[
E_c=2t-\tfrac12\sqrt{U^2+16t^2},\qquad E_c^{\rm RPA}=\sqrt{t(t+U)}-t-\tfrac U2 ,
\]
and the dRPA value \(E_c^{\rm RPA}\) is below, equal to or above \(E_c\) if and only if \(U<3t\), \(U=3t\) or \(U>3t\). Below, \(R=\sqrt{U^2+16t^2}\) and \(s=\sqrt{t(t+U)}\).

## Lowest level of the dimer

Let \(E_0=(U-R)/2\) and \(E_+=(U+R)/2\), the roots of \(E^2-UE-4t^2\). The vector with \(w_{00}=w_{11}=-E_0\) and \(w_{01}=w_{10}=2t\) satisfies \((Hw)_{01}=2tE_0=E_0w_{01}\) and \((Hw)_{00}=-UE_0-4t^2=-E_0^2=E_0w_{00}\), and likewise for the other two components. It is nonzero for \(t\neq0\), and the normalised state is \(w/\sqrt{2E_0^2+8t^2}\). At \(U=3t\), where \(E_0=-t\), this is \((1,2,2,1)/\sqrt{10}\) in the order \(00,01,10,11\).

Suppose \(Hv=Ev\) with \(E<E_0\). Put \(p=v_{00}+v_{11}\) and \(q=v_{01}+v_{10}\). Adding the component equations in pairs gives \(Ep=Up-2tq\) and \(Eq=-2tp\). Multiplying the first by \(E\) and inserting the second gives
\[
(E^2-UE-4t^2)\,p=(E_0-E)(E_+-E)\,p=0 .
\]
Both brackets are positive, so \(p=0\). From \(R>|U|\) follow \(E_0<0\) and \(E_0<U\), hence \(E\neq0\) and \(U-E\neq0\). Then \(Ev_{01}=Ev_{10}=-tp=0\) removes the covalent amplitudes, \((U-E)v_{00}=0\) removes \(v_{00}\), and \(p=0\) removes \(v_{11}\). So \(E_0\) is the least eigenvalue and \(E_c=E_0-U/2+2t=2t-R/2\).

## dRPA frequencies and energy

There is one excitation \(b\to a\) for each spin \(\sigma=0,1\). The on-site two-electron integral that couples them is \((ab|ab)=U\sum_i a_ib_ia_ib_i=U/2\). Direct RPA omits exchange, so this kernel acts between all pairs of spins \(\sigma,\tau\):
\[
A_{\sigma\tau}=2t\,\delta_{\sigma\tau}+\tfrac U2,\qquad B_{\sigma\tau}=\tfrac U2 .
\]
For excitation and de-excitation amplitudes \(X,Y\) and frequency \(\Omega\), the equations are \(AX+BY=\Omega X\) and \(BX+AY=-\Omega Y\). Their difference and sum read \((A-B)(X-Y)=\Omega(X+Y)\) and \((A+B)(X+Y)=\Omega(X-Y)\), so \(\Omega^2\) is an eigenvalue of
\[
(A-B)(A+B)=2t\begin{pmatrix}2t+U&U\\U&2t+U\end{pmatrix}.
\]
The trace is \(4t^2+4t(t+U)\) and the determinant \(4t^2\cdot4t(t+U)\), so the roots are \(4t^2\) and \(4s^2\). With \(\operatorname{tr}A=4t+U\),
\[
E_c^{\rm RPA}=\tfrac12\Big(\sum\Omega-\operatorname{tr}A\Big)=\tfrac12(2t+2s-4t-U)=s-t-\tfrac U2 .
\]

## Factoring the error

Set \(D=6t+U-2s\), so that \(E_c^{\rm RPA}-E_c=(R-D)/2\). Multiplying by \(t(R+D)\) removes the root \(R\):
\[
\tfrac t2(R^2-D^2)=-10t^3-2ts^2+12t^2s+(2s-6t)\,tU .
\]
Substituting \(tU=s^2-t^2\) gives \(2s^3-8ts^2+10t^2s-4t^3\), and therefore
\[
(E_c^{\rm RPA}-E_c)\;t\,(R+6t+U-2s)=2(s-t)^2(s-2t).
\]
Since \(s^2\le(t+U/2)^2\), we have \(D\ge4t>0\), so the factor on the left is positive. Since \(s^2=t^2+tU>t^2\), so is \((s-t)^2\). The error thus has the sign of \(s-2t\), and \(s<2t\) means \(t(t+U)<4t^2\), that is \(U<3t\). The cases \(s=2t\) and \(s>2t\) correspond to \(U=3t\) and \(U>3t\) in the same way.

## From the physics to the Lean objects

States are real functions on `Fin 2 × Fin 2`, the first index for the up electron. The matrix `ham t U` is the Kronecker sum of `hop t` with itself plus a diagonal \(U\) term, and `levels t U` is its set of real eigenvalues. `exactCorr` is `sInf (levels t U)` minus the expectation value in `hfState`, which is \(\Phi\). `bond`, `anti`, `fock`, `orbEnergy` and `eri` are \(b\), \(a\), the Fock matrix, its expectation values and the on-site integral. The indices of `rpaA` and `rpaB` are spins, not sites. `omegaSq` is the multiset of real roots of the characteristic polynomial of \((A-B)(A+B)\), and `rpaCorr` is half the sum of their square roots minus half the trace of \(A\).

The final theorem `rpa_vs_exact` assumes `0 < t` and `0 < U` and states three equivalences, the first being `rpaCorr t U < exactCorr t U ↔ U < 3 * t`. The closed forms need less: \(t\neq0\) for `exactCorr_eq`, and \(t>0\), \(t+U>0\) for `rpaCorr_eq`. For \(t<0\), however, \(b\) is the upper of the two orbitals, and `exactCorr` is then not a correlation energy in the usual sense.

Several things enter as definitions. The forms of \(A\) and \(B\), the reduction to \((A-B)(A+B)\) and the trace formula for the energy are not derived from a response function. The kernel includes the same-spin term \(U/2\), as for a spin-independent interaction without exchange, and a kernel restricted to opposite spins is a different approximation. Spin-flip excitations are left out of \(A\) and \(B\), and \(H\) acts only on states with one electron of each spin. The reference is the spin-restricted \(\Phi\) for every \(U\). For \(U>2t\) a determinant with different orbitals for the two spins has a lower energy (not shown in Lean), so at the crossing \(\Phi\) is no longer the lowest mean-field solution. Longer chains and other fillings are not covered.

## The Lean file

```lean
import Mathlib

open Matrix Polynomial
open scoped Kronecker

namespace HubbardDimerRPA

noncomputable section

/-- Hopping matrix of the two sites. -/
def hop (t : ℝ) : Matrix (Fin 2) (Fin 2) ℝ := !![0, -t; -t, 0]

/-- Dimer Hamiltonian for one up and one down electron, acting on amplitudes
`ψ (site of ↑, site of ↓)`: hopping of each electron plus `U` on double occupancy. -/
def ham (t U : ℝ) : Matrix (Fin 2 × Fin 2) (Fin 2 × Fin 2) ℝ :=
  hop t ⊗ₖ (1 : Matrix (Fin 2) (Fin 2) ℝ) + (1 : Matrix (Fin 2) (Fin 2) ℝ) ⊗ₖ hop t
    + diagonal (fun p => if p.1 = p.2 then U else 0)

/-- The set of eigenvalues of the dimer Hamiltonian. -/
def levels (t U : ℝ) : Set ℝ := {E | ∃ v, v ≠ 0 ∧ ham t U *ᵥ v = E • v}

/-- The site amplitude `1/√2`. -/
def amp : ℝ := (√2)⁻¹

/-- Bonding orbital. -/
def bond : Fin 2 → ℝ := ![amp, amp]

/-- Antibonding orbital. -/
def anti : Fin 2 → ℝ := ![amp, -amp]

/-- State with both electrons in the bonding orbital. -/
def hfState : Fin 2 × Fin 2 → ℝ := fun p => bond p.1 * bond p.2

/-- Exact correlation energy: lowest level minus the energy of the doubly occupied
bonding orbital. -/
def exactCorr (t U : ℝ) : ℝ := sInf (levels t U) - hfState ⬝ᵥ ham t U *ᵥ hfState

/-- Fock matrix: hopping plus `U` times the bonding density of the opposite spin. -/
def fock (t U : ℝ) : Matrix (Fin 2) (Fin 2) ℝ := hop t + diagonal (fun i => U * bond i ^ 2)

/-- Orbital energy as the expectation value of the Fock matrix. -/
def orbEnergy (t U : ℝ) (φ : Fin 2 → ℝ) : ℝ := φ ⬝ᵥ fock t U *ᵥ φ

/-- On-site two-electron integral `(pq|rs)`. -/
def eri (U : ℝ) (p q r s : Fin 2 → ℝ) : ℝ := U * ∑ i, p i * q i * r i * s i

/-- Direct RPA matrix `B` on the bonding-to-antibonding excitations of the two spins. -/
def rpaB (U : ℝ) : Matrix (Fin 2) (Fin 2) ℝ := Matrix.of fun _ _ => eri U anti bond anti bond

/-- Direct RPA matrix `A`: orbital energy gap plus the direct kernel. -/
def rpaA (t U : ℝ) : Matrix (Fin 2) (Fin 2) ℝ := Matrix.of fun σ τ =>
  (if σ = τ then orbEnergy t U anti - orbEnergy t U bond else 0) + eri U anti bond anti bond

/-- Squared RPA excitation energies: roots of the characteristic polynomial of
`(A - B)(A + B)`, with multiplicity. -/
def omegaSq (t U : ℝ) : Multiset ℝ :=
  ((rpaA t U - rpaB U) * (rpaA t U + rpaB U)).charpoly.roots

/-- Direct RPA correlation energy `(∑ Ω - tr A) / 2`. -/
def rpaCorr (t U : ℝ) : ℝ := (((omegaSq t U).map Real.sqrt).sum - (rpaA t U).trace) / 2

/-- The squared site amplitude is one half. -/
theorem amp_sq : amp ^ 2 = 1 / 2 := by
  rw [amp, inv_pow, Real.sq_sqrt (by norm_num)]; norm_num

/-- The bonding and antibonding orbitals are normalised eigenvectors of the Fock matrix
with eigenvalues `U/2 - t` and `U/2 + t`. -/
theorem fock_orbitals (t U : ℝ) :
    fock t U *ᵥ bond = (U / 2 - t) • bond ∧ fock t U *ᵥ anti = (U / 2 + t) • anti ∧
      bond ⬝ᵥ bond = 1 ∧ anti ⬝ᵥ anti = 1 := by
  have hF : fock t U = !![U / 2, -t; -t, U / 2] := by
    ext i j
    fin_cases i <;> fin_cases j <;> simp [fock, hop, bond, amp_sq] <;> ring
  refine ⟨?_, ?_, ?_, ?_⟩
  · ext i
    fin_cases i <;> simp [hF, bond, Matrix.mulVec, dotProduct, Fin.sum_univ_two] <;> ring
  · ext i
    fin_cases i <;> simp [hF, anti, Matrix.mulVec, dotProduct, Fin.sum_univ_two] <;> ring
  · simp [bond, dotProduct, Fin.sum_univ_two]
    linear_combination 2 * amp_sq
  · simp [anti, dotProduct, Fin.sum_univ_two]
    linear_combination 2 * amp_sq

/-- The four components of the Hamiltonian applied to a state. -/
theorem ham_mulVec (t U : ℝ) (v : Fin 2 × Fin 2 → ℝ) :
    (ham t U *ᵥ v) (0, 0) = U * v (0, 0) - t * (v (0, 1) + v (1, 0)) ∧
    (ham t U *ᵥ v) (0, 1) = -t * (v (0, 0) + v (1, 1)) ∧
    (ham t U *ᵥ v) (1, 0) = -t * (v (0, 0) + v (1, 1)) ∧
    (ham t U *ᵥ v) (1, 1) = U * v (1, 1) - t * (v (0, 1) + v (1, 0)) := by
  refine ⟨?_, ?_, ?_, ?_⟩ <;>
    simp [ham, hop, Matrix.mulVec, dotProduct, Fintype.sum_prod_type, Fin.sum_univ_two,
      Matrix.kroneckerMap_apply, Matrix.one_apply, Matrix.diagonal_apply] <;> ring

/-- For `t ≠ 0` the least eigenvalue of the Hamiltonian is `(U - √(U² + 16t²)) / 2`. -/
theorem ground_isLeast (t U : ℝ) (ht : t ≠ 0) :
    IsLeast (levels t U) ((U - √(U ^ 2 + 16 * t ^ 2)) / 2) := by
  have ht2 : 0 < t ^ 2 := by positivity
  have hR2 : √(U ^ 2 + 16 * t ^ 2) ^ 2 = U ^ 2 + 16 * t ^ 2 := Real.sq_sqrt (by positivity)
  have h1 : U < √(U ^ 2 + 16 * t ^ 2) := Real.lt_sqrt_of_sq_lt (by linarith)
  have h2 : -U < √(U ^ 2 + 16 * t ^ 2) := Real.lt_sqrt_of_sq_lt (by nlinarith)
  generalize √(U ^ 2 + 16 * t ^ 2) = R at hR2 h1 h2 ⊢
  constructor
  · -- eigenvector: amplitude `-E₀` on ionic, `2t` on covalent configurations
    obtain ⟨w, w00, w01, w10, w11⟩ : ∃ w : Fin 2 × Fin 2 → ℝ, w (0, 0) = -((U - R) / 2) ∧
        w (0, 1) = 2 * t ∧ w (1, 0) = 2 * t ∧ w (1, 1) = -((U - R) / 2) :=
      ⟨fun p => if p.1 = p.2 then -((U - R) / 2) else 2 * t, by simp, by simp, by simp, by simp⟩
    obtain ⟨a, b, c, d⟩ := ham_mulVec t U w
    refine ⟨w, fun h0 => ht ?_, ?_⟩
    · rw [h0, Pi.zero_apply] at w01
      linarith
    · rw [funext_iff]
      simp only [Prod.forall, Fin.forall_fin_two, a, b, c, d, Pi.smul_apply, smul_eq_mul,
        w00, w01, w10, w11]
      refine ⟨⟨?_, ?_⟩, ?_, ?_⟩ <;> first | ring1 | linear_combination (1 / 4) * hR2
  · rintro E ⟨v, hv, hE⟩
    by_contra hlt
    have hlt := not_le.1 hlt
    obtain ⟨e00, e01, e10, e11⟩ := ham_mulVec t U v
    simp only [hE, Pi.smul_apply, smul_eq_mul] at e00 e01 e10 e11
    -- below `E₀` the secular quadratic is positive, which forces `v = 0`
    have hq : 0 < E ^ 2 - U * E - 4 * t ^ 2 := by
      have := mul_pos (show 0 < (U - R) / 2 - E by linarith)
        (show 0 < (U + R) / 2 - E by linarith)
      nlinarith
    have hp : v (0, 0) + v (1, 1) = 0 :=
      (mul_eq_zero.1 (show (E ^ 2 - U * E - 4 * t ^ 2) * (v (0, 0) + v (1, 1)) = 0 by
        linear_combination E * (e00 + e11) - 2 * t * (e01 + e10))).resolve_left hq.ne'
    have hE0 : E ≠ 0 := ne_of_lt (by linarith)
    have hEU : U - E ≠ 0 := ne_of_gt (by linarith)
    have hb : v (0, 1) = 0 := (mul_eq_zero.1 (show E * v (0, 1) = 0 by
      linear_combination e01 - t * hp)).resolve_left hE0
    have hc : v (1, 0) = 0 := (mul_eq_zero.1 (show E * v (1, 0) = 0 by
      linear_combination e10 - t * hp)).resolve_left hE0
    have ha : v (0, 0) = 0 := (mul_eq_zero.1 (show (U - E) * v (0, 0) = 0 by
      linear_combination -e00 + t * hb + t * hc)).resolve_left hEU
    have hd : v (1, 1) = 0 := by linarith
    apply hv
    rw [funext_iff]
    simp only [Prod.forall, Fin.forall_fin_two, Pi.zero_apply]
    exact ⟨⟨ha, hb⟩, hc, hd⟩

/-- For `t ≠ 0` the exact correlation energy is `2t - √(U² + 16t²) / 2`. -/
theorem exactCorr_eq (t U : ℝ) (ht : t ≠ 0) :
    exactCorr t U = 2 * t - √(U ^ 2 + 16 * t ^ 2) / 2 := by
  have hs : ∀ p, hfState p = 1 / 2 := by
    rintro ⟨i, j⟩
    fin_cases i <;> fin_cases j <;> simp [hfState, bond] <;> linear_combination amp_sq
  obtain ⟨a, b, c, d⟩ := ham_mulVec t U hfState
  rw [exactCorr, (ground_isLeast t U ht).csInf_eq]
  simp only [dotProduct, Fintype.sum_prod_type, Fin.sum_univ_two, a, b, c, d, hs]
  ring

/-- Explicit form of the direct RPA matrices: gap `2t`, kernel `U/2`. -/
theorem rpa_matrices (t U : ℝ) :
    rpaA t U = !![2 * t + U / 2, U / 2; U / 2, 2 * t + U / 2] ∧
      rpaB U = !![U / 2, U / 2; U / 2, U / 2] := by
  obtain ⟨h1, h2, h3, h4⟩ := fock_orbitals t U
  have hK : eri U anti bond anti bond = U / 2 := by
    simp [eri, bond, anti, Fin.sum_univ_two]
    linear_combination (2 * U * (amp ^ 2 + 1 / 2)) * amp_sq
  have hg : orbEnergy t U anti - orbEnergy t U bond = 2 * t := by
    simp only [orbEnergy, h1, h2, dotProduct_smul, h3, h4, smul_eq_mul]
    ring
  constructor <;> ext i j <;> fin_cases i <;> fin_cases j <;> simp [rpaA, rpaB, hK, hg]

/-- The squared RPA excitation energies are `4t²` and `4t(t + U)`. -/
theorem omegaSq_eq (t U : ℝ) : omegaSq t U = {4 * t ^ 2, 4 * (t * (t + U))} := by
  have hf : ∀ a b : ℝ, X ^ 2 - C (a + b) * X + C (a * b) = (X - C a) * (X - C b) := by
    intro a b
    rw [C_add, C_mul]; ring
  have hM : (rpaA t U - rpaB U) * (rpaA t U + rpaB U)
      = !![2 * t * (2 * t + U), 2 * t * U; 2 * t * U, 2 * t * (2 * t + U)] := by
    rw [(rpa_matrices t U).1, (rpa_matrices t U).2]
    ext i j
    fin_cases i <;> fin_cases j <;> simp [Matrix.mul_apply, Fin.sum_univ_two] <;> ring_nf <;>
      simp
  have htr : ((rpaA t U - rpaB U) * (rpaA t U + rpaB U)).trace
      = 4 * t ^ 2 + 4 * (t * (t + U)) := by
    rw [hM, Matrix.trace_fin_two_of]; ring
  have hdet : ((rpaA t U - rpaB U) * (rpaA t U + rpaB U)).det
      = 4 * t ^ 2 * (4 * (t * (t + U))) := by
    rw [hM, Matrix.det_fin_two_of]; ring
  rw [omegaSq, Matrix.charpoly_fin_two, htr, hdet, hf,
    roots_mul (mul_ne_zero (X_sub_C_ne_zero _) (X_sub_C_ne_zero _)), roots_X_sub_C,
    roots_X_sub_C, Multiset.singleton_add, Multiset.insert_eq_cons]

/-- For `t > 0`, `t + U > 0` the squared excitation energies are positive and the direct
RPA correlation energy is `√(t(t + U)) - t - U/2`. -/
theorem rpaCorr_eq (t U : ℝ) (ht : 0 < t) (hU : 0 < t + U) :
    (∀ x ∈ omegaSq t U, 0 < x) ∧ rpaCorr t U = √(t * (t + U)) - t - U / 2 := by
  have h4 : √4 = 2 := by rw [show (4 : ℝ) = 2 ^ 2 by norm_num, Real.sqrt_sq (by norm_num)]
  have h0 : (0 : ℝ) ≤ 4 := by norm_num
  constructor
  · intro x hx
    rw [omegaSq_eq, Multiset.insert_eq_cons, Multiset.mem_cons, Multiset.mem_singleton] at hx
    rcases hx with rfl | rfl <;> positivity
  · rw [rpaCorr, omegaSq_eq, (rpa_matrices t U).1, Matrix.trace_fin_two_of,
      Multiset.insert_eq_cons, Multiset.map_cons, Multiset.map_singleton, Multiset.sum_cons,
      Multiset.sum_singleton, Real.sqrt_mul h0, Real.sqrt_mul h0, h4, Real.sqrt_sq ht.le]
    ring

/-- With `s = √(t(t + U))` and `R = √(U² + 16t²)`, the RPA error times
`t (R + 6t + U - 2s)` equals `2 (s - t)² (s - 2t)`. -/
theorem error_identity (t U : ℝ) (ht : 0 < t) (hU : 0 < t + U) :
    (rpaCorr t U - exactCorr t U)
        * (t * (√(U ^ 2 + 16 * t ^ 2) + 6 * t + U - 2 * √(t * (t + U))))
      = 2 * (√(t * (t + U)) - t) ^ 2 * (√(t * (t + U)) - 2 * t) := by
  have hR : √(U ^ 2 + 16 * t ^ 2) ^ 2 = U ^ 2 + 16 * t ^ 2 := Real.sq_sqrt (by positivity)
  have hs : √(t * (t + U)) ^ 2 = t * (t + U) := Real.sq_sqrt (by positivity)
  rw [(rpaCorr_eq t U ht hU).2, exactCorr_eq t U ht.ne']
  linear_combination (t / 2) * hR + (6 * t - 2 * √(t * (t + U))) * hs

/-- For `t, U > 0` the direct RPA correlation energy lies below, at, or above the exact
one exactly when `U < 3t`, `U = 3t`, or `U > 3t`. -/
theorem rpa_vs_exact (t U : ℝ) (ht : 0 < t) (hU : 0 < U) :
    (rpaCorr t U < exactCorr t U ↔ U < 3 * t) ∧ (rpaCorr t U = exactCorr t U ↔ U = 3 * t) ∧
      (exactCorr t U < rpaCorr t U ↔ 3 * t < U) := by
  have hid := error_identity t U ht (by linarith)
  have hs1 : √(t * (t + U)) ≤ t + U / 2 := Real.sqrt_le_iff.2 ⟨by positivity, by nlinarith⟩
  have hs2 : 0 < √(t * (t + U)) - t :=
    sub_pos.2 (Real.lt_sqrt_of_sq_lt (by nlinarith [mul_pos ht hU]))
  -- all factors but `s - 2t` are positive
  have hP : 0 < t * (√(U ^ 2 + 16 * t ^ 2) + 6 * t + U - 2 * √(t * (t + U))) :=
    mul_pos ht (by linarith [Real.sqrt_nonneg (U ^ 2 + 16 * t ^ 2)])
  have hQ : 0 < 2 * (√(t * (t + U)) - t) ^ 2 := by positivity
  have h1 : U < 3 * t → rpaCorr t U < exactCorr t U := fun h => not_le.1 fun h' => by
    have hs : √(t * (t + U)) < 2 * t := (Real.sqrt_lt' (by positivity)).2 (by nlinarith)
    have := mul_nonneg (sub_nonneg.2 h') hP.le
    rw [hid] at this
    exact absurd (mul_neg_of_pos_of_neg hQ (sub_neg.2 hs)) (not_lt.2 this)
  have h2 : U = 3 * t → rpaCorr t U = exactCorr t U := fun h => by
    have hs : √(t * (t + U)) - 2 * t = 0 := by
      rw [show t * (t + U) = (2 * t) ^ 2 by rw [h]; ring, Real.sqrt_sq (by positivity), sub_self]
    rw [hs, mul_zero] at hid
    exact sub_eq_zero.1 ((mul_eq_zero.1 hid).resolve_right hP.ne')
  have h3 : 3 * t < U → exactCorr t U < rpaCorr t U := fun h => not_le.1 fun h' => by
    have hs : 2 * t < √(t * (t + U)) := Real.lt_sqrt_of_sq_lt (by nlinarith)
    have := mul_nonpos_of_nonpos_of_nonneg (sub_nonpos.2 h') hP.le
    rw [hid] at this
    exact absurd (mul_pos hQ (sub_pos.2 hs)) (not_lt.2 this)
  refine ⟨⟨fun h => ?_, h1⟩, ⟨fun h => ?_, h2⟩, fun h => ?_, h3⟩ <;>
    rcases lt_trichotomy U (3 * t) with k | k | k <;>
    first | exact k | (exfalso; first | linarith [h1 k] | linarith [h2 k] | linarith [h3 k])

end

end HubbardDimerRPA
```

```lean
#print axioms HubbardDimerRPA.rpa_vs_exact
```

```
'HubbardDimerRPA.rpa_vs_exact' depends on axioms: [propext, Classical.choice, Quot.sound]
```

## Orbitals and the ground level in Lean

`amp_sq` supplies \((1/\sqrt2)^2=\tfrac12\), which `fock_orbitals` uses to write out the Fock matrix and to check both eigenvector equations and both norms. `ham_mulVec` gives the four component equations.

`ground_isLeast` states `IsLeast`, meaning that \(E_0\) belongs to `levels t U` and bounds it from below. After recording \(R^2=U^2+16t^2\) and \(R>\pm U\), `generalize` replaces the square root by a variable `R`. The first branch supplies the unnormalised \(w\), with `hR2` closing the ionic components. The second argues by contradiction. `hq` is the positivity of \((E_0-E)(E_+-E)\), and in `hp` the combination `E * (e00 + e11) - 2 * t * (e01 + e10)` is the elimination of \(q\). The steps `hb`, `hc`, `ha`, `hd` then remove the amplitudes in the order used above. In `exactCorr_eq`, `csInf_eq` turns the infimum into \(E_0\), and `hs` sets every component of \(\Phi\) to \(\tfrac12\).

## Frequencies and the sign argument in Lean

`rpa_matrices` computes the kernel `hK` and the gap `hg`. `omegaSq_eq` forms the product matrix `hM`, reads off trace and determinant, and factors the characteristic polynomial from `Matrix.charpoly_fin_two` into two linear terms with `hf`. `rpaCorr_eq` first shows that both roots are positive, which matters because `Real.sqrt` returns zero on negative input, and then evaluates the sum \(2t+2s\).

`error_identity` is a single `linear_combination`. The term `(t / 2) * hR` substitutes for \(R^2\), and the coefficient \(6t-2s\) on `hs` performs the substitution \(tU=s^2-t^2\). In `rpa_vs_exact`, `hs1` and `hs2` are the bounds \(s\le t+U/2\) and \(s>t\), giving the positive factors `hP` and `hQ`. The implications `h1`, `h2`, `h3` run from the condition on \(U\) to the comparison of energies. For `h1` and `h3`, an error of the wrong sign would give the two sides of the identity incompatible signs, and for `h2` the right side vanishes. The converses follow from `lt_trichotomy U (3 * t)`, because the three outcomes exclude one another.
